import Mathlib

/-!
# Corner sums in the Gilat–Raubenheimer formula for the cross-section of a cube

The Brillouin zone is tiled by cubes of half-side bs, with energy linear in each. Constant-energy surfaces are then planes, whose section areas determine the density of states. The energy gradient has absolute direction cosines p1, p2, p3 > 0, and t > 0 is the plane's distance from the cube centre.

A corner with signs s1, s2, s3 has height h = bs(s1·p1+s2·p2+s3·p3) along the gradient and weight s1·s2·s3. The heights are ±r1, ±r2, ±r3, ±r4, where r1 = bs(p1−p2−p3), r2 = bs(p1−p2+p3), r3 = bs(p1+p2−p3), r4 = bs(p1+p2+p3).

The section area is the weighted sum of max(0,t+h)², or equivalently max(0,h−t)², divided by 2·p1·p2·p3. The volume below the plane is the weighted sum of max(0,t+h)³ divided by 6·p1·p2·p3. The theorems are algebraic identities for these sums once the contributing corners are fixed. Polygon names assume p1 ≥ p2 ≥ p3.
-/

open Real

namespace CornerSumsInTheGilatRaubenheimer

/-- The sum of (t+h)² over the four corners of weight +1 equals the sum over the four corners of weight −1. The weighted sum in the section area thus cancels when all eight corners contribute. -/
theorem eight_corner_squares_cancel (p1 p2 p3 bs t r1 r2 r3 r4 : ℝ) (hp1 : 0 < p1) (hp2 : 0 < p2) (hp3 : 0 < p3)
    (hbs : 0 < bs) (ht : 0 < t) (er1 : r1 = bs * (p1 - p2 - p3))
    (er2 : r2 = bs * (p1 - p2 + p3)) (er3 : r3 = bs * (p1 + p2 - p3))
    (er4 : r4 = bs * (p1 + p2 + p3)) :
    (t + r4) ^ 2 + (t + r1) ^ 2 + (t - r2) ^ 2 + (t - r3) ^ 2 = (t + r3) ^ 2 + (t + r2) ^ 2 + (t - r1) ^ 2 + (t - r4) ^ 2 := by
  subst er4 er3 er2 er1
  ring

/-- The weighted sum of (t+h)³ over all eight corners equals 48·bs³·p1·p2·p3, independent of t. This is 6·p1·p2·p3 times the cube's volume 8·bs³. -/
theorem eight_corner_cubic_sum_gives_cube_volume (p1 p2 p3 bs t r1 r2 r3 r4 : ℝ) (hp1 : 0 < p1) (hp2 : 0 < p2) (hp3 : 0 < p3)
    (hbs : 0 < bs) (ht : 0 < t) (er1 : r1 = bs * (p1 - p2 - p3))
    (er2 : r2 = bs * (p1 - p2 + p3)) (er3 : r3 = bs * (p1 + p2 - p3))
    (er4 : r4 = bs * (p1 + p2 + p3)) :
    (t + r4) ^ 3 + (t + r1) ^ 3 + (t - r2) ^ 3 + (t - r3) ^ 3 - (t + r3) ^ 3 - (t + r2) ^ 3 - (t - r1) ^ 3 - (t - r4) ^ 3 = 48 * bs ^ 3 * p1 * p2 * p3 := by
  subst er4 er3 er2 er1
  ring

/-- The weighted sum of (h−t)² over the two corners at heights r4 and r3, which belongs to a quadrilateral section, equals 4·bs·p3·(bs(p1+p2) − t) and so is linear in t. -/
theorem quadrilateral_corner_sum_is_linear (p1 p2 p3 bs t r3 r4 : ℝ) (hp1 : 0 < p1) (hp2 : 0 < p2) (hp3 : 0 < p3) (hbs : 0 < bs)
    (ht : 0 < t) (er3 : r3 = bs * (p1 + p2 - p3)) (er4 : r4 = bs * (p1 + p2 + p3)) :
    (r4 - t) ^ 2 - (r3 - t) ^ 2 = 4 * bs * p3 * (bs * (p1 + p2) - t) := by
  subst er4 er3
  ring

/-- The weighted sum of (h−t)² over the four corners at heights r4, r3, r2 and r1, which belongs to a parallelogram section, equals 8·bs²·p2·p3, independent of t. -/
theorem parallelogram_corner_sum_is_constant (p1 p2 p3 bs t r1 r2 r3 r4 : ℝ) (hp1 : 0 < p1) (hp2 : 0 < p2) (hp3 : 0 < p3)
    (hbs : 0 < bs) (ht : 0 < t) (er1 : r1 = bs * (p1 - p2 - p3))
    (er2 : r2 = bs * (p1 - p2 + p3)) (er3 : r3 = bs * (p1 + p2 - p3))
    (er4 : r4 = bs * (p1 + p2 + p3)) :
    (r4 - t) ^ 2 - (r3 - t) ^ 2 - (r2 - t) ^ 2 + (r1 - t) ^ 2 = 8 * bs ^ 2 * p2 * p3 := by
  subst er4 er3 er2 er1
  ring

/-- The weighted sum of (h−t)² over the four corners at heights r4, r3, r2 and −r1, which belongs to a hexagonal section, equals 4·bs²(p1·p2 + p2·p3 + p3·p1) − 2·bs²(p1² + p2² + p3²) − 2t². -/
theorem hexagon_corner_sum_is_constant_minus_two_t_squared (p1 p2 p3 bs t r1 r2 r3 r4 : ℝ) (hp1 : 0 < p1) (hp2 : 0 < p2) (hp3 : 0 < p3)
    (hbs : 0 < bs) (ht : 0 < t) (er1 : r1 = bs * (p1 - p2 - p3))
    (er2 : r2 = bs * (p1 - p2 + p3)) (er3 : r3 = bs * (p1 + p2 - p3))
    (er4 : r4 = bs * (p1 + p2 + p3)) :
    (r4 - t) ^ 2 - (r3 - t) ^ 2 - (r2 - t) ^ 2 - ((-r1) - t) ^ 2 = 4 * bs ^ 2 * (p1 * p2 + p2 * p3 + p3 * p1) - 2 * bs ^ 2 * (p1 ^ 2 + p2 ^ 2 + p3 ^ 2) - 2 * t ^ 2 := by
  subst er4 er3 er2 er1
  ring

end CornerSumsInTheGilatRaubenheimer
